import Mathlib

/-!
# Chiral fields and doping of a half-filled Mott chain

The charge of a half-filled electron chain has fields φ, θ with energy density (w/2π)[K(∂ₓθ)²+(∂ₓφ)²/K] plus an umklapp cosine. Here w is ħ times the charge velocity and K the Luttinger parameter. The excess electron density is ρ=−(√2/π)∂ₓφ.

Without the cosine, each wave number q is an oscillator with energy (A|Π_q|²+B|φ_q|²)/2, where Π=∂ₓθ/π, A=πwK and B=wq²/(πK); y stands for the variance of φ_q.

The chiral fields are χ₊=θ/√2−√2φ and χ₋=θ/√2+√2φ. Their gradients cp=∂ₓχ₊ and cm=∂ₓχ₋ are treated as real numbers.

At K=1/2, in the continuum limit, the charges are free fermions with energies ±√(w²k²+Dl²) at wave number k, Dl being half the Mott gap. At zero temperature and chemical potential μ=Dl+ep, measured from midgap with ep>0, the mean excess density is n=√(μ²−Dl²)/(πw).
-/

open Real

namespace ChiralFieldsAndDopingOfA

/-- For positive K, w and q, minus the derivative of A/(8y) with respect to y, taken at the ground-state variance y = πK/(2q), equals B/2 = wq²/(2πK). -/
theorem oscillator_terms_balance_at_ground_state_variance (K w q : ℝ) (hK : 0 < K) (hw : 0 < w) (hq : 0 < q) :
    -deriv (fun y ↦ π * w * K / (8 * y)) (π * K / (2 * q)) = w * q ^ 2 / (2 * π * K) := by
  have hder : HasDerivAt (fun y ↦ π * w * K / (8 * y)) _ (π * K / (2 * q)) :=
    (hasDerivAt_const _ (π * w * K)).fun_div ((hasDerivAt_id' _).const_mul 8) (by positivity)
  rw [hder.deriv]
  field_simp
  ring

/-- In terms of the chiral gradients, the energy density without the cosine is w/(4πK) times the sum of (K² + 1/4)(cp² + cm²) and the cross term 2(K² − 1/4)·cp·cm. -/
theorem quadratic_energy_density_in_chiral_fields (K w cp cm : ℝ) (hK : 0 < K) (hw : 0 < w) :
    w / (2 * π) * (K * (√2 * (cp + cm) / 2) ^ 2 + ((cm - cp) / (2 * √2)) ^ 2 / K) = w / (4 * π * K) * ((K ^ 2 + 1 / 4) * (cp ^ 2 + cm ^ 2) + 2 * (K ^ 2 - 1 / 4) * cp * cm) := by
  grind

/-- With ∂ₓφ = (cm − cp)/(2√2), the excess density −(√2/π)∂ₓφ equals (cp − cm)/(2π). -/
theorem excess_density_in_chiral_fields (cp cm : ℝ) :
    (-√2) / π * (cm - cp) / (2 * √2) = (cp - cm) / (2 * π) := by
  field_simp
  ring

/-- At a chemical potential ep above the upper gap edge Dl, the squared density n² = ((Dl + ep)² − Dl²)/(πw)² equals 2·Dl·ep/(πw)² times the factor 1 + ep/(2·Dl). -/
theorem squared_density_factorises_above_gap_edge (w Dl ep : ℝ) (hw : 0 < w) (hDl : 0 < Dl) (hep : 0 < ep) :
    ((Dl + ep) ^ 2 - Dl ^ 2) / (π * w) ^ 2 = 2 * Dl * ep / (π * w) ^ 2 * (1 + ep / (2 * Dl)) := by
  field_simp
  ring

end ChiralFieldsAndDopingOfA
